import Mathlib

/-!
# Strain and dislocation energy in an axial wire heterojunction

A cylindrical wire of radius R carries a coherent segment on 0 < z < L, with z measured along the axis from the interface and a free top at z = L. Both parts are isotropic elastic solids with shear modulus G and Poisson ratio nu. The misfit f is the segment's lattice parameter minus that of the lower part, divided by the latter. Each cross-section is assumed to stretch uniformly, and the axial stress is zero. The lateral elastic strain s is equal along x and y, ez is the axial elastic strain, and M = 2G(1 + nu)/(1 − nu) is the ratio of lateral stress to s. The decay length of the strain along the axis is called ll or lfull, the latter with its value R√((1 − nu)/(8(1 + nu))) inserted. An edge dislocation in the interface has a Burgers vector of length b.
-/

open Real

namespace StrainAndDislocationEnergyInAn

/-- With the axial strain ez = −2 nu s/(1 − nu), the isotropic elastic energy density for equal lateral strains s is M s². -/
theorem energy_density_of_equal_lateral_strain (G s nu M ez : ℝ) (hG : 0 < G) (hs : 0 < s) (hnu : 0 < nu) (hne : 1 - nu ≠ 0)
    (hne1 : 1 - 2 * nu ≠ 0) (eM : M = 2 * G * (1 + nu) / (1 - nu))
    (eez : ez = (-2) * nu * s / (1 - nu)) :
    G * nu / (1 - 2 * nu) * (2 * s + ez) ^ 2 + G * (2 * s ^ 2 + ez ^ 2) = M * s ^ 2 := by
  subst eez eM
  grind

/-- The lateral strain of the segment measured from the lattice of the lower part, f − f exp(−L/ll) cosh((L − z)/ll), has zero derivative with respect to z at the free top z = L. -/
theorem lateral_strain_gradient_zero_at_free_top (f L ll : ℝ) (hf : 0 < f) (hL : 0 < L) (hll : 0 < ll) :
    deriv (fun z ↦ f - f * exp ((-L) / ll) * cosh ((L - z) / ll)) L = 0 := by
  have hder : HasDerivAt (fun z ↦ f - f * exp ((-L) / ll) * cosh ((L - z) / ll)) _ L :=
    ((((hasDerivAt_id' _).const_sub L).div_const ll).cosh.const_mul (f * exp ((-L) / ll))).const_sub f
  rw [hder.deriv]
  norm_num

/-- For a long segment, the misfit energy released by sliding half of the interface by b, G f b R³/(3 lfull), equals (4/3) M f b lfull R. -/
theorem interface_cut_energy_gain_eq (f b G R nu M lfull : ℝ) (hf : 0 < f) (hb : 0 < b) (hG : 0 < G) (hR : 0 < R)
    (hnu : 0 < nu) (hne : 1 - nu ≠ 0) (hne1 : 2 * lfull ≠ 0)
    (eM : M = 2 * G * (1 + nu) / (1 - nu))
    (elfull : lfull = R * √((1 - nu) / (8 * (1 + nu)))) :
    G * f / (2 * lfull) * b * 2 * R ^ 3 / 3 = 4 * M * f * b * lfull * R / 3 := by
  subst elfull eM
  grind

end StrainAndDislocationEnergyInAn
